import Mathlib

/-!
# Groove depth and grain-boundary trapping in a thin foil

Circular grains in a freestanding metal foil have boundaries running through the thickness, trapped at static surface grooves of equal depth. Surface and grain-boundary energies are isotropic. A trapped boundary has zero total curvature and forms a catenoid. For grooves on both faces, w is the distance between the two groove roots divided by twice the catenoid's waist radius, and cosh w / (2 * w) is the boundary radius at the roots divided by that distance. At the release threshold, 1 / (2 * tanh w) is the ratio of surface energy to grain-boundary energy.

Grains below a threshold radius, measured at the groove root, shrink away. X1 is this radius with one face grooved and the other flat, X2 the one with both faces grooved. Y is the foil thickness, and dsym the groove depth from flat face to root, inferred from X1, X2 and Y.
-/

open Real

namespace GrooveDepthAndGrainBoundaryTrapping

/-- The derivative of the ratio of root radius to root distance with respect to w is (w sinh w − cosh w) / (2w²). -/
theorem deriv_root_radius_over_root_distance (w : ℝ) (hw : 0 < w) :
    deriv (fun w ↦ cosh w / (2 * w)) w = (w * sinh w - cosh w) / (2 * w ^ 2) := by
  have hder : HasDerivAt (fun w ↦ cosh w / (2 * w)) _ w :=
    (hasDerivAt_id' _).cosh.fun_div ((hasDerivAt_id' _).const_mul 2) (by positivity)
  rw [hder.deriv]
  ring

/-- The ratio of root radius to root distance, cosh w / (2w), equals the threshold expression for the energy ratio, 1 / (2 tanh w), times sinh w / w. -/
theorem threshold_ratio_eq_energy_ratio_mul_sinh_div (w : ℝ) (hw : 0 < w) :
    cosh w / (2 * w) = 1 / (2 * tanh w) * sinh w / w := by
  rw [Real.tanh_eq_sinh_div_cosh]
  field_simp

/-- The derivative of the inferred groove depth with respect to the threshold radius for one grooved face is Y X2 / (2 (X1 − X2)²). -/
theorem deriv_groove_depth_wrt_one_groove_radius (X1 X2 Y : ℝ) (hX1 : 0 < X1) (hX2 : 0 < X2) (hY : 0 < Y) (hne : 2 * (X1 - X2) ≠ 0)
    (hne1 : 2 * (X1 - X2) ^ 2 ≠ 0) :
    deriv (fun X1 ↦ Y * (X1 - 2 * X2) / (2 * (X1 - X2))) X1 = Y * X2 / (2 * (X1 - X2) ^ 2) := by
  have hder : HasDerivAt (fun X1 ↦ Y * (X1 - 2 * X2) / (2 * (X1 - X2))) _ X1 :=
    (((hasDerivAt_id' _).sub_const (2 * X2)).const_mul Y).fun_div (((hasDerivAt_id' _).sub_const X2).const_mul 2) hne
  rw [hder.deriv]
  field_simp
  ring

/-- The derivative of the inferred groove depth with respect to the threshold radius for two grooved faces is −Y X1 / (2 (X1 − X2)²). -/
theorem deriv_groove_depth_wrt_two_groove_radius (X1 X2 Y : ℝ) (hX1 : 0 < X1) (hX2 : 0 < X2) (hY : 0 < Y) (hne : 2 * (X1 - X2) ≠ 0)
    (hne1 : 2 * (X1 - X2) ^ 2 ≠ 0) :
    deriv (fun X2 ↦ Y * (X1 - 2 * X2) / (2 * (X1 - X2))) X2 = (-Y) * X1 / (2 * (X1 - X2) ^ 2) := by
  have hder : HasDerivAt (fun X2 ↦ Y * (X1 - 2 * X2) / (2 * (X1 - X2))) _ X2 :=
    ((((hasDerivAt_id' _).const_mul 2).const_sub X1).const_mul Y).fun_div (((hasDerivAt_id' _).const_sub X1).const_mul 2) hne
  rw [hder.deriv]
  field_simp
  ring

/-- The derivative of the inferred groove depth with respect to the foil thickness, at fixed threshold radii, equals the groove depth divided by the thickness. -/
theorem deriv_groove_depth_wrt_foil_thickness (X1 X2 Y dsym : ℝ) (hX1 : 0 < X1) (hX2 : 0 < X2) (hY : 0 < Y) (hne : 2 * (X1 - X2) ≠ 0)
    (edsym : dsym = Y * (X1 - 2 * X2) / (2 * (X1 - X2))) :
    deriv (fun Y ↦ Y * (X1 - 2 * X2) / (2 * (X1 - X2))) Y = dsym / Y := by
  subst edsym
  have hder : HasDerivAt (fun Y ↦ Y * (X1 - 2 * X2) / (2 * (X1 - X2))) _ Y :=
    ((hasDerivAt_id' _).mul_const (X1 - 2 * X2)).div_const (2 * (X1 - X2))
  rw [hder.deriv]
  field_simp

end GrooveDepthAndGrainBoundaryTrapping
